import Mathlib

/-!
# Spin relaxation near a metal gate: reflection coefficient and sensitivity to distance and thickness

Thermal currents in a laterally infinite, nonmagnetic metal gate (local Ohm law, quasistatic fields) produce magnetic noise that relaxes a spin at distance d. A field wave of lateral wavenumber q varies inside the metal as exp(±κz), with κ² = q² − 2i/δ², κ = κ′ − iκ″ and skin depth δ. The symbol kk stands for κ but is taken real; rinf is a thick gate's reflection coefficient. In dimensionless form, u = qd, et = d/δ, ka = κ′d, kb = κ″d and Dn = |q+κ|²d²; imr is the imaginary part of that coefficient for complex κ, and wq is the screening weight of the wave's noise. Without screening, the golden-rule relaxation rate 1/T₁ is proportional to geo = Ls/(ds(ds+Ls)), where ds is the distance d and Ls the gate thickness. The expressions for these quantities are premises.
-/

open Real

namespace SpinRelaxationNearAMetalGate

/-- For real positive q and kk, the reflection coefficient rinf = (q − kk)/(q + kk) satisfies q(1 − rinf) = kk(1 + rinf), the condition that matches the slopes of the normal field at the surface of a thick gate. -/
theorem thick_gate_reflection_satisfies_slope_matching (q kk rinf : ℝ) (hq : 0 < q) (hkk : 0 < kk) (erinf : rinf = (q - kk) / (q + kk)) :
    q * (1 - rinf) = kk * (1 + rinf) := by
  subst erinf
  field_simp
  ring

/-- For positive u and et, the imaginary part imr = 2·u·kb/Dn of the thick gate's reflection coefficient equals wq·et²/(2u²), that is wq/(2q²δ²), with the screening weight wq = 4u³/(ka·Dn). -/
theorem im_reflection_in_terms_of_screening_weight (u et ka kb Dn imr wq : ℝ) (hu : 0 < u) (het : 0 < et)
    (eka : ka = √((√(u ^ 4 + 4 * et ^ 4) + u ^ 2) / 2)) (ekb : kb = et ^ 2 / ka)
    (eDn : Dn = (u + ka) ^ 2 + kb ^ 2) (eimr : imr = 2 * u * kb / Dn)
    (ewq : wq = 4 * u ^ 3 / (ka * Dn)) :
    imr = wq * et ^ 2 / (2 * u ^ 2) := by
  subst ewq eimr eDn ekb eka
  field_simp
  ring

/-- At fixed gate thickness, the logarithmic derivative of the unscreened rate's geometric factor geo with respect to the distance, ∂ln(geo)/∂ln(ds), equals −1 − ds/(ds + Ls). -/
theorem unscreened_rate_log_derivative_in_distance (ds Ls geo : ℝ) (hds : 0 < ds) (hLs : 0 < Ls) (egeo : geo = Ls / (ds * (ds + Ls))) :
    ds * deriv (fun ds ↦ Ls / (ds * (ds + Ls))) ds / geo = (-1) - ds / (ds + Ls) := by
  subst egeo
  have hder : HasDerivAt (fun ds ↦ Ls / (ds * (ds + Ls))) _ ds :=
    (hasDerivAt_const _ Ls).fun_div ((hasDerivAt_id' _).fun_mul ((hasDerivAt_id' _).add_const Ls)) (by positivity)
  rw [hder.deriv]
  field_simp
  ring

/-- At fixed distance, the logarithmic derivative of the unscreened rate's geometric factor geo with respect to the gate thickness, ∂ln(geo)/∂ln(Ls), equals ds/(ds + Ls). -/
theorem unscreened_rate_log_derivative_in_thickness (ds Ls geo : ℝ) (hds : 0 < ds) (hLs : 0 < Ls) (egeo : geo = Ls / (ds * (ds + Ls))) :
    Ls * deriv (fun Ls ↦ Ls / (ds * (ds + Ls))) Ls / geo = ds / (ds + Ls) := by
  subst egeo
  have hder : HasDerivAt (fun Ls ↦ Ls / (ds * (ds + Ls))) _ Ls :=
    (hasDerivAt_id' _).fun_div (((hasDerivAt_id' _).const_add ds).const_mul ds) (by positivity)
  rw [hder.deriv]
  field_simp
  ring

end SpinRelaxationNearAMetalGate
